import Mathlib

/-!
# Neutron scattering in thermal equilibrium: cross-section prefactor and detailed-balance thermometer

A neutron scatters once from a sample at temperature T and gives it the energy ħω (first Born approximation, spin-independent contact interaction). Here hb is ħ, mm the neutron mass, vol the normalisation volume of the plane waves, and kin and kout the incident and final wave numbers. The transition rate is (g²/hb²)·S(Q, ω), with g = 2π·hb²/(mm·vol), wave-vector transfer Q and the sample's spectrum S. The density of final states per solid angle and energy is vol·mm·kout/(8π³·hb²), and the incident flux is hb·kin/(mm·vol).

For a time-reversal-invariant sample in equilibrium, detailed balance gives the ratio of neutron energy gain to loss, rr = S(Q, −ω)/S(Q, ω) = exp(−ħω/(k_B·T)). Hence 1/log(1/rr) is k_B·T/(ħω), with log the natural logarithm. The derivative is taken with respect to rr at fixed ω. These physical relations are taken as given.
-/

open Real

namespace NeutronScatteringInThermalEquilibriumCross

/-- The rate factor g²/hb², multiplied by the density of final neutron states and divided by the incident flux, equals kout/(2π·hb·kin). This prefactor of S(Q, ω) in the double differential cross-section contains neither the normalisation volume nor the neutron mass. -/
theorem rate_factor_times_state_density_over_flux (hb mm vol kin kout : ℝ) (hhb : 0 < hb) (hmm : 0 < mm) (hvol : 0 < vol) (hkin : 0 < kin)
    (hkout : 0 < kout) :
    (2 * π * hb ^ 2 / (mm * vol)) ^ 2 / hb ^ 2 * (vol * mm * kout / (8 * π ^ 3 * hb ^ 2)) / (hb * kin / (mm * vol)) = kout / (2 * π * hb * kin) := by
  field_simp
  ring

/-- For rr > 0 with log(1/rr) ≠ 0, the derivative of the reduced temperature 1/log(1/rr) with respect to rr, multiplied by rr·log(1/rr), equals the reduced temperature itself. To first order, this reads δT/T = (δrr/rr)/log(1/rr). -/
theorem temperature_sensitivity_to_gain_loss_ratio (rr : ℝ) (hrr : 0 < rr) (hne : log (1 / rr) ≠ 0) :
    deriv (fun rr ↦ 1 / log (1 / rr)) rr * rr * log (1 / rr) = 1 / log (1 / rr) := by
  have hder : HasDerivAt (fun rr ↦ 1 / log (1 / rr)) _ rr :=
    (hasDerivAt_const _ 1).fun_div (((hasDerivAt_const _ 1).fun_div (hasDerivAt_id' _) (by positivity)).log (by positivity)) hne
  rw [hder.deriv]
  field_simp
  ring

end NeutronScatteringInThermalEquilibriumCross
